import Mathlib

/-!
# Coupled 2p⁴ levels in the KLL Auger spectrum of copper

KLL Auger decay of copper can leave the ion in the configuration 2s²2p⁴. Spin–orbit coupling acts within this configuration, which doesn't mix with others, and the outer shells are spectators without net L or S.

x is F²/25, where F² is the Slater integral F²(2p,2p), and y is the spin–orbit constant ζ that multiplies l·s for one electron. The J = 2 energies are the eigenvalues of a symmetric matrix with diagonal elements −y/2 (³P) and 6x (¹D) and off-diagonal element y/√2.

For a triplet and a singlet of equal J, p and q are the diagonal energies of the triplet and the singlet, measured from a zero that makes both positive, and v > 0 is the off-diagonal element that couples them.
-/

open Real

namespace CoupledPLevelsInTheKll

/-- The squared splitting of the two J = 2 levels equals 4M²/9 − 2My/3 + 9y²/4. Here M = 9x + 3y/2 is the sum of the two J = 2 kinetic energies minus the sum of the two J = 0 ones. -/
theorem j2_splitting_sq_in_energy_sums_and_spin_orbit (x y : ℝ) (hx : 0 < x) (hy : 0 < y) :
    (6 * x + y / 2) ^ 2 + 2 * y ^ 2 = 4 * (9 * x + 3 * y / 2) ^ 2 / 9 - 2 * (9 * x + 3 * y / 2) * y / 3 + 9 * y ^ 2 / 4 := by
  ring

/-- With p and v held fixed, the derivative of the lower of the two coupled energies with respect to the singlet's diagonal energy q is (1 − (q − p)/√((q − p)² + 4v²))/2. -/
theorem deriv_lower_level_wrt_singlet_energy (p q v : ℝ) (hp : 0 < p) (hq : 0 < q) (hv : 0 < v) (hne : √((q - p) ^ 2 + 4 * v ^ 2) ≠ 0) :
    deriv (fun q ↦ (p + q - √((q - p) ^ 2 + 4 * v ^ 2)) / 2) q = (1 - (q - p) / √((q - p) ^ 2 + 4 * v ^ 2)) / 2 := by
  have hder : HasDerivAt (fun q ↦ (p + q - √((q - p) ^ 2 + 4 * v ^ 2)) / 2) _ q :=
    (((hasDerivAt_id' _).const_add p).fun_sub (((((hasDerivAt_id' _).sub_const p).fun_pow 2).add_const (4 * v ^ 2)).sqrt (by positivity))).div_const 2
  rw [hder.deriv]
  ring

end CoupledPLevelsInTheKll
